import Mathlib

/-!
# Strain and the susceptibility cusp of a two-sublattice antiferroelectric

Two sublattices of an antiferroelectric film carry polarisations u and v, with sum Ps = u + v and difference As = u − v. At zero strain the free energy density is Frig = f(u² + v²) + g·u·v + hh(u⁴ + v⁴); gg also denotes g, and dl = gg − 2f. The thickness strain xel, free of normal stress, adds −q·xel(u² + v²) − r·xel·u·v + cc·xel²/2, with stiffness cc and, except in the last theorem, r = 0. Further, sig = q²/(cc·hh) and y = cc − q²/hh. For r = 0 the inverse susceptibility is f + g/2 above the transition temperature and g + (g − 2f)/(1 − t) below it, where t is sig. In the last theorem t is 1/cc.
-/

open Real

namespace StrainAndTheSusceptibilityCuspOf

/-- The free energy density at zero strain, written in terms of the sum and the difference of the sublattice polarisations. The two quadratic terms have the coefficients (2f + g)/4 and (2f − g)/4. -/
theorem free_energy_in_total_and_staggered_polarisation (f g hh Ps As : ℝ) (hf : 0 < f) (hg : 0 < g) (hhh : 0 < hh) (hPs : 0 < Ps) (hAs : 0 < As) :
    f * (((Ps + As) / 2) ^ 2 + ((Ps - As) / 2) ^ 2) + g * (Ps + As) * (Ps - As) / 4 + hh * (((Ps + As) / 2) ^ 4 + ((Ps - As) / 2) ^ 4) = (2 * f + g) / 4 * Ps ^ 2 + (2 * f - g) / 4 * As ^ 2 + hh / 8 * (Ps ^ 4 + 6 * Ps ^ 2 * As ^ 2 + As ^ 4) := by
  ring

/-- The free energy density at zero strain equals a quadratic polynomial in u² + v² plus multiples of the squares (u + v)² and (u² − v²)². -/
theorem free_energy_completed_squares (f g hh u v : ℝ) (hf : 0 < f) (hg : 0 < g) (hhh : 0 < hh) (hu : 0 < u) (hv : 0 < v) :
    f * (u ^ 2 + v ^ 2) + g * u * v + hh * (u ^ 4 + v ^ 4) = (f - g / 2) * (u ^ 2 + v ^ 2) + hh / 2 * (u ^ 2 + v ^ 2) ^ 2 + g / 2 * (u + v) ^ 2 + hh / 2 * (u ^ 2 - v ^ 2) ^ 2 := by
  ring

/-- Inserting the stress-free strain leaves the quadratic terms of the free energy density unchanged. In the fourth-order bracket, the coefficient of Ps⁴ and As⁴ becomes 1 − sig and that of Ps²As² becomes 6 − 2sig. -/
theorem free_energy_with_stress_free_strain_inserted (f hh q y dl Ps As gg Frig cc sig xel : ℝ) (hf : 0 < f) (hhh : 0 < hh) (hq : 0 < q)
    (hy : 0 < y) (hdl : 0 < dl) (hPs : 0 < Ps) (hAs : 0 < As) (egg : gg = 2 * f + dl)
    (eFrig : Frig = (2 * f + gg) / 4 * Ps ^ 2 + (2 * f - gg) / 4 * As ^ 2 + hh / 8 * (Ps ^ 4 + 6 * Ps ^ 2 * As ^ 2 + As ^ 4))
    (ecc : cc = q ^ 2 / hh + y) (esig : sig = q ^ 2 / (cc * hh))
    (exel : xel = q * (Ps ^ 2 + As ^ 2) / (2 * cc)) :
    Frig - q * xel * (Ps ^ 2 + As ^ 2) / 2 + cc * xel ^ 2 / 2 = (2 * f + gg) / 4 * Ps ^ 2 + (2 * f - gg) / 4 * As ^ 2 + hh / 8 * ((1 - sig) * (Ps ^ 4 + As ^ 4) + (6 - 2 * sig) * Ps ^ 2 * As ^ 2) := by
  subst exel esig ecc eFrig egg
  field_simp
  ring

/-- The derivative with respect to f of the inverse susceptibility below the transition, divided by that of the branch above it, is −2/(1 − t). -/
theorem inverse_susceptibility_slope_ratio (f g t : ℝ) (hf : 0 < f) (hg : 0 < g) (ht : 0 < t)
    (hne : deriv (fun f ↦ f + g / 2) f ≠ 0) (hne1 : 1 - t ≠ 0) :
    deriv (fun f ↦ g + (g - 2 * f) / (1 - t)) f / deriv (fun f ↦ f + g / 2) f = (-2) / (1 - t) := by
  have hder1 : HasDerivAt (fun f ↦ g + (g - 2 * f) / (1 - t)) _ f :=
    ((((hasDerivAt_id' _).const_mul 2).const_sub g).div_const (1 - t)).const_add g
  have hder2 : HasDerivAt (fun f ↦ f + g / 2) _ f :=
    (hasDerivAt_id' _).add_const (g / 2)
  rw [hder1.deriv, hder2.deriv]
  ring

/-- The derivative of the inverse susceptibility below the transition with respect to t, taken at t = 0, is g − 2f. -/
theorem inverse_susceptibility_first_order_strain_correction (f g : ℝ) (hf : 0 < f) (hg : 0 < g) :
    deriv (fun t ↦ g + (g - 2 * f) / (1 - t)) 0 = g - 2 * f := by
  have hder : HasDerivAt (fun t ↦ g + (g - 2 * f) / (1 - t)) _ 0 :=
    ((hasDerivAt_const _ (g - 2 * f)).fun_div ((hasDerivAt_id' _).const_sub 1) (by positivity)).const_add g
  rw [hder.deriv]
  ring

/-- With strain coupled also to the product of the sublattice polarisations, the derivative of the slope ratio with respect to the inverse stiffness t, taken at t = 0, is −(2q − r)(q − r)/hh. -/
theorem slope_ratio_derivative_at_zero_inverse_stiffness (hh q r : ℝ) (hhh : 0 < hh) (hq : 0 < q) (hr : 0 < r)
    (hne : hh - (2 * q - r) ^ 2 * 0 / 4 ≠ 0) :
    deriv (fun t ↦ (-2) * (hh - r * (2 * q - r) * t / 4) / (hh - (2 * q - r) ^ 2 * t / 4)) 0 = (-(2 * q - r)) * (q - r) / hh := by
  have hder : HasDerivAt (fun t ↦ (-2) * (hh - r * (2 * q - r) * t / 4) / (hh - (2 * q - r) ^ 2 * t / 4)) _ 0 :=
    (((((hasDerivAt_id' _).const_mul (r * (2 * q - r))).div_const 4).const_sub hh).const_mul (-2)).fun_div ((((hasDerivAt_id' _).const_mul ((2 * q - r) ^ 2)).div_const 4).const_sub hh) (by positivity)
  rw [hder.deriv]
  field_simp
  ring

end StrainAndTheSusceptibilityCuspOf
